import Mathlib

/-!
# Headspace pressure and dose in a vapour-draw pulse

A headspace of fixed volume vol holds pure, well-mixed precursor vapour, an ideal gas, above its liquid at constant temperature T and saturation pressure pvs. At time zero, with the headspace saturated, a valve opens to zero downstream pressure. The valve and evaporation have constant volumetric conductances con and evp. Conservation of molecules gives vol·dP/dt = evp·(pvs − P) − con·P for the pressure P.

The steady pressure is psy = pvs·evp/(evp + con), the relaxation time is tsy = vol/(evp + con), and psol is the pressure at time tt after opening. The dose, the number of molecules passing the valve, is con/(kT) times the time integral of P, with k Boltzmann's constant.

With the valve closed, the term con·P is absent. Then tt is the time since closing, dd is the pressure deficit below pvs at closing, and pclosed is the pressure.
-/

open Real

namespace HeadspacePressureAndDoseInA

/-- The pressure psol = psy + (pvs − psy)·exp(−tt/tsy) satisfies the open-valve balance: vol times its time derivative equals evp·(pvs − psol) − con·psol. -/
theorem pulse_pressure_satisfies_open_valve_balance (tt vol con evp pvs psy tsy psol : ℝ) (htt : 0 < tt) (hvol : 0 < vol) (hcon : 0 < con)
    (hevp : 0 < evp) (hpvs : 0 < pvs) (epsy : psy = pvs * evp / (evp + con))
    (etsy : tsy = vol / (evp + con)) (epsol : psol = psy + (pvs - psy) * exp ((-tt) / tsy)) :
    vol * deriv (fun tt ↦ pvs * evp / (evp + con) + (pvs - pvs * evp / (evp + con)) * exp ((-tt) / (vol / (evp + con)))) tt = evp * (pvs - psol) - con * psol := by
  subst epsol etsy epsy
  have hder : HasDerivAt (fun tt ↦ pvs * evp / (evp + con) + (pvs - pvs * evp / (evp + con)) * exp ((-tt) / (vol / (evp + con)))) _ tt :=
    (((hasDerivAt_id' _).fun_neg.div_const (vol / (evp + con))).exp.const_mul (pvs - pvs * evp / (evp + con))).const_add (pvs * evp / (evp + con))
  rw [hder.deriv]
  field_simp
  ring

/-- At time zero, the expression for the pressure during the pulse equals the saturation pressure pvs. -/
theorem pulse_pressure_starts_at_saturation (vol con evp pvs : ℝ) (hvol : 0 < vol) (hcon : 0 < con) (hevp : 0 < evp) (hpvs : 0 < pvs) :
    pvs * evp / (evp + con) + (pvs - pvs * evp / (evp + con)) * exp ((-0) / (vol / (evp + con))) = pvs := by
  norm_num

/-- With evp set to zero, the expression con·[psy·tt + (pvs − psy)·tsy·(1 − exp(−tt/tsy))], which is kT times the dose of a pulse of length tt, equals pvs·vol·(1 − exp(−con·tt/vol)). -/
theorem dose_formula_at_zero_evaporation (tt vol con pvs : ℝ) (htt : 0 < tt) (hvol : 0 < vol) (hcon : 0 < con) (hpvs : 0 < pvs)
    (hne : 0 + con ≠ 0) (hne1 : vol / (0 + con) ≠ 0) :
    con * (pvs * 0 / (0 + con) * tt + (pvs - pvs * 0 / (0 + con)) * (vol / (0 + con)) * (1 - exp ((-tt) / (vol / (0 + con))))) = pvs * vol * (1 - exp ((-con) * tt / vol)) := by
  field_simp
  ring

/-- The pressure pclosed = pvs − dd·exp(−evp·tt/vol), whose deficit below saturation decays with time constant vol/evp, satisfies the closed-valve balance: vol times its time derivative equals evp·(pvs − pclosed). -/
theorem recovery_pressure_satisfies_closed_valve_balance (tt vol evp pvs dd pclosed : ℝ) (htt : 0 < tt) (hvol : 0 < vol) (hevp : 0 < evp)
    (hpvs : 0 < pvs) (hdd : 0 < dd) (epclosed : pclosed = pvs - dd * exp ((-evp) * tt / vol)) :
    vol * deriv (fun tt ↦ pvs - dd * exp ((-evp) * tt / vol)) tt = evp * (pvs - pclosed) := by
  subst epclosed
  have hder : HasDerivAt (fun tt ↦ pvs - dd * exp ((-evp) * tt / vol)) _ tt :=
    ((((hasDerivAt_id' _).const_mul (-evp)).div_const vol).exp.const_mul dd).const_sub pvs
  rw [hder.deriv]
  field_simp
  ring

end HeadspacePressureAndDoseInA
